import Mathlib

/-!
# Local power law of the 4p₃/₂ → 4s₁/₂ line in copper-like ions

A copper-like ion, such as Tb³⁶⁺, is modelled as one n = 4 electron outside a frozen 28-electron core. The screened charge xs = Z − σ, with nuclear charge Z and constant σ, is treated as continuous. Departures from the Coulomb potential of charge xs, and relativistic terms of order α² (α is the fine-structure constant, α·xs < 1), are treated in first-order perturbation theory. For a core whose size shrinks as 1/xs, the 4p₃/₂ → 4s₁/₂ photon energy is E = aa·xs + bb·xs⁴, with positive constants aa and bb. The theorems take this form as given. The term aa·xs, due to incomplete screening, is the 4p₁/₂ → 4s₁/₂ photon energy; bb·xs⁴ is the 4p fine-structure splitting. The local exponent is xs·d(log E)/d(xs), with log the natural logarithm. The positive factor y rescales the screened charge to y·xs.
-/

open Real

namespace LocalPowerLawOfTheP

/-- The local exponent of the photon energy E = aa·xs + bb·xs⁴ with respect to the screened charge equals (1 + 4r)/(1 + r), where r = bb·xs³/aa is the ratio of the quartic term to the linear term. -/
theorem local_exponent_from_quartic_to_linear_ratio (xs aa bb : ℝ) (hxs : 0 < xs) (haa : 0 < aa) (hbb : 0 < bb) :
    xs * deriv (fun xs ↦ log (aa * xs + bb * xs ^ 4)) xs = (1 + 4 * bb * xs ^ 3 / aa) / (1 + bb * xs ^ 3 / aa) := by
  have hder : HasDerivAt (fun xs ↦ log (aa * xs + bb * xs ^ 4)) _ xs :=
    (((hasDerivAt_id' _).const_mul aa).fun_add (((hasDerivAt_id' _).fun_pow 4).const_mul bb)).log (by positivity)
  rw [hder.deriv]
  field_simp
  ring

/-- The local exponent equals 4 minus three times the share aa·xs/E of the linear term in the photon energy. In the model, this share is the 4p₁/₂ → 4s₁/₂ photon energy divided by the 4p₃/₂ → 4s₁/₂ photon energy. -/
theorem local_exponent_from_linear_share_of_energy (xs aa bb : ℝ) (hxs : 0 < xs) (haa : 0 < aa) (hbb : 0 < bb) :
    xs * deriv (fun xs ↦ log (aa * xs + bb * xs ^ 4)) xs = 4 - 3 * aa * xs / (aa * xs + bb * xs ^ 4) := by
  have hder : HasDerivAt (fun xs ↦ log (aa * xs + bb * xs ^ 4)) _ xs :=
    (((hasDerivAt_id' _).const_mul aa).fun_add (((hasDerivAt_id' _).fun_pow 4).const_mul bb)).log (by positivity)
  rw [hder.deriv]
  field_simp
  ring

/-- When the screened charge changes from xs to y·xs, the photon energy is multiplied by the weighted mean of y and y⁴ with weights 1/(1 + r) and r/(1 + r), where r = bb·xs³/aa. -/
theorem energy_ratio_under_charge_scaling_is_weighted_mean (xs aa bb y : ℝ) (hxs : 0 < xs) (haa : 0 < aa) (hbb : 0 < bb) (hy : 0 < y) :
    (aa * y * xs + bb * (y * xs) ^ 4) / (aa * xs + bb * xs ^ 4) = y / (1 + bb * xs ^ 3 / aa) + y ^ 4 * (bb * xs ^ 3 / aa) / (1 + bb * xs ^ 3 / aa) := by
  field_simp

end LocalPowerLawOfTheP
